import Mathlib

/-!
# Diffusive return and Penning ionisation of sputtered atoms in a glow discharge

Atoms sputtered from a cathode are thermalised at distance z from it, at the rate Sr per unit area and time. They diffuse with constant coefficient Df through a gas slab of width L; x is the distance from the cathode. Both walls absorb perfectly. Without ionisation, the steady density is Sr·x(L−z)/(Df·L) for x≤z and Sr·z(L−x)/(Df·L) for x≥z. The mean residence times are then z(2L−z)/(6Df) for atoms returning to the cathode, (L²−z²)/(6Df) for atoms crossing to the far wall, and τ = z(L−z)/(2Df) overall. Penning ionisation by metastable argon at a uniform rate ν per atom gives the ionised fraction f = ντ[1+cκ²+…], where κ² = ν/Df and c = (z²+(L−z)²)/24−L²/8. These expressions are taken as given; the theorems verify calculus and algebra steps with them.
-/

open Real

namespace DiffusiveReturnAndPenningIonisationOf

/-- Without ionisation, Df times the slope of the cathode-side density minus Df times the slope of the far-side density equals the supply rate Sr. -/
theorem density_slope_jump_matches_supply (x z L Df Sr : ℝ) (hx : 0 < x) (hz : 0 < z) (hL : 0 < L) (hDf : 0 < Df) (hSr : 0 < Sr) :
    Df * (deriv (fun x ↦ Sr * x * (L - z) / (Df * L)) x - deriv (fun x ↦ Sr * z * (L - x) / (Df * L)) x) = Sr := by
  have hder1 : HasDerivAt (fun x ↦ Sr * x * (L - z) / (Df * L)) _ x :=
    (((hasDerivAt_id' _).const_mul Sr).mul_const (L - z)).div_const (Df * L)
  have hder2 : HasDerivAt (fun x ↦ Sr * z * (L - x) / (Df * L)) _ x :=
    (((hasDerivAt_id' _).const_sub L).const_mul (Sr * z)).div_const (Df * L)
  rw [hder1.deriv, hder2.deriv]
  field_simp
  ring

/-- The diffusive flux towards the cathode given by the cathode-side density, divided by the supply rate Sr, is 1 − z/L. This is the return probability without ionisation. -/
theorem cathode_return_probability_without_ionisation (x z L Df Sr : ℝ) (hx : 0 < x) (hz : 0 < z) (hL : 0 < L) (hDf : 0 < Df) (hSr : 0 < Sr) :
    Df * deriv (fun x ↦ Sr * x * (L - z) / (Df * L)) x / Sr = 1 - z / L := by
  have hder : HasDerivAt (fun x ↦ Sr * x * (L - z) / (Df * L)) _ x :=
    (((hasDerivAt_id' _).const_mul Sr).mul_const (L - z)).div_const (Df * L)
  rw [hder.deriv]
  field_simp

/-- The diffusive flux towards the far wall given by the far-side density, divided by the supply rate Sr, is z/L. This is the crossing probability without ionisation. -/
theorem far_wall_probability_without_ionisation (x z L Df Sr : ℝ) (hx : 0 < x) (hz : 0 < z) (hL : 0 < L) (hDf : 0 < Df) (hSr : 0 < Sr) :
    (-Df) * deriv (fun x ↦ Sr * z * (L - x) / (Df * L)) x / Sr = z / L := by
  have hder : HasDerivAt (fun x ↦ Sr * z * (L - x) / (Df * L)) _ x :=
    (((hasDerivAt_id' _).const_sub L).const_mul (Sr * z)).div_const (Df * L)
  rw [hder.deriv]
  field_simp

/-- The squared displacements z² to the cathode and (L − z)² to the far wall, weighted with the probabilities 1 − z/L and z/L, add up to z(L − z). -/
theorem mean_square_displacement_at_landing (z L : ℝ) (hz : 0 < z) (hL : 0 < L) :
    (1 - z / L) * z ^ 2 + z / L * (L - z) ^ 2 = z * (L - z) := by
  field_simp
  ring

/-- The coefficient c = (z² + (L − z)²)/24 − L²/8 of κ² in the expansion of f/(ντ) equals −(L² + zL − z²)/12. -/
theorem ionised_fraction_correction_coefficient_simplified (z L : ℝ) (hz : 0 < z) (hL : 0 < L) :
    (z ^ 2 + (L - z) ^ 2) / 24 - L ^ 2 / 8 = (-(L ^ 2 + z * L - z ^ 2)) / 12 := by
  ring

/-- The difference between 5L²/48 and the coefficient −c = (L² + zL − z²)/12 is (z − L/2)²/12, one twelfth of the squared distance of the source plane from the middle of the slab. -/
theorem correction_coefficient_bound_gap_is_square (z L : ℝ) (hz : 0 < z) (hL : 0 < L) :
    5 * L ^ 2 / 48 - (L ^ 2 + z * L - z ^ 2) / 12 = (z - L / 2) ^ 2 / 12 := by
  ring

/-- The mean residence times of returning and crossing atoms, weighted with the probabilities 1 − z/L and z/L, add up to the overall mean τ = z(L − z)/(2Df). -/
theorem weighted_residence_times_sum_to_overall_mean (z L Df : ℝ) (hz : 0 < z) (hL : 0 < L) (hDf : 0 < Df) :
    (1 - z / L) * z * (2 * L - z) / (6 * Df) + z / L * (L ^ 2 - z ^ 2) / (6 * Df) = z * (L - z) / (2 * Df) := by
  field_simp
  ring

/-- The crossing probability z/L times the mean residence time of crossing atoms equals the share (L + z)/(3L) of the overall mean residence time τ. -/
theorem crossing_atoms_share_of_residence_time (z L Df : ℝ) (hz : 0 < z) (hL : 0 < L) (hDf : 0 < Df) :
    z / L * (L ^ 2 - z ^ 2) / (6 * Df) = (L + z) / (3 * L) * z * (L - z) / (2 * Df) := by
  ring

end DiffusiveReturnAndPenningIonisationOf
